import Mathlib

/-!
# Holes in a nearly filled band: velocity, occupation and motion in a magnetic field

A nearly filled band is described by holes of charge +e, with wavevector −k, energy −ε and occupation 1 − f, where k, ε and f belong to the electron state. The velocity example uses the one-dimensional band ε(k) = −cos k + sin(2k)/5, with ħ and the lattice constant set to 1; v is dε/dk, and q is the hole wavevector. In the Fermi function, y = (ε − μ)/(k_B T), with μ the chemical potential.

For the motion in fields, the holes have an isotropic parabolic band with mass m > 0 and relaxation time τ depending only on energy. B points along z and the electric field (Ex, Ey) lies in the plane. (vx, vy) is the in-plane hole velocity, and w = eτB/m. The deviation of the occupation from its equilibrium function f⁰ is −eτ (∂f⁰/∂ε_h)(vx Gx + vy Gy), where ε_h is the hole energy; this defines the vector (Gx, Gy).
-/

open Real

namespace HolesInANearlyFilledBand

/-- For the band −cos k + sin(2k)/5, the hole energy differentiated with respect to the hole wavevector, at −k, equals the electron velocity at k. -/
theorem hole_velocity_eq_electron_velocity_example_band (k v : ℝ) (ev : v = deriv (fun k ↦ (-cos k) + sin (2 * k) / 5) k) :
    deriv (fun q ↦ -((-cos (-q)) + sin (2 * (-q)) / 5)) (-k) = v := by
  subst ev
  have hder1 : HasDerivAt (fun q ↦ -((-cos (-q)) + sin (2 * (-q)) / 5)) _ (-k) :=
    ((hasDerivAt_id' _).fun_neg.cos.fun_neg.fun_add (((hasDerivAt_id' _).fun_neg.const_mul 2).sin.div_const 5)).fun_neg
  have hder2 : HasDerivAt (fun k ↦ (-cos k) + sin (2 * k) / 5) _ k :=
    (hasDerivAt_id' _).cos.fun_neg.fun_add (((hasDerivAt_id' _).const_mul 2).sin.div_const 5)
  rw [hder1.deriv, hder2.deriv]
  ring

/-- One minus the Fermi function at y is the Fermi function at −y. The equilibrium occupation of holes is thus again a Fermi function, with the signs of energy and chemical potential reversed. -/
theorem one_sub_fermi_eq_fermi_neg (y : ℝ) :
    1 - 1 / (exp y + 1) = 1 / (exp (-y) + 1) := by
  simp only [Real.exp_add, Real.exp_sub, Real.exp_neg]
  field_simp
  ring

/-- The stated Gx and Gy satisfy the steady, uniform kinetic equation for holes to first order in the electric field, with the common factor e ∂f⁰/∂ε_h divided out. This holds for every in-plane velocity and every value of w. -/
theorem steady_hole_kinetic_equation_solution (vx vy Ex Ey w Gx Gy : ℝ) (hne : 1 + w ^ 2 ≠ 0) (eGx : Gx = (Ex + w * Ey) / (1 + w ^ 2))
    (eGy : Gy = (Ey - w * Ex) / (1 + w ^ 2)) :
    vx * Ex + vy * Ey - w * (vy * Gx - vx * Gy) = vx * Gx + vy * Gy := by
  subst eGy eGx
  field_simp
  ring

end HolesInANearlyFilledBand
